import Mathlib

/-!
# Single-electron discharge of a floating gate: mean and variance

A floating gate of constant capacitance Cs stores electron charge of magnitude Q. Its voltage magnitude V = Q/Cs starts at Vi and decays with time t through the current Is·exp(V/Vs), with Is and Vs positive constants. Electrons (charge magnitude qs) escape at random, at the rate current/qs, and never return; each lowers the magnitude V by qs/Cs.

Put ep = qs/(Cs·Vs), b = (exp(ep) − 1)/ep, t* = Cs·Vs/(Is·exp(Vi/Vs)), tau = t/t* and yy = exp((Vi − V)/Vs). Each escape multiplies yy by exp(ep), and escapes occur at the rate 1/(ep·yy) per unit tau. The following are taken as given: the mean of yy is m1 = 1 + b·tau; its variance μ₂ obeys dμ₂/dtau = ep·b²·m1; and, to first order in ep, the mean of ln yy is ln m1 − μ₂/(2·m1²).
-/

open Real

namespace SingleElectronDischargeOfAFloating

/-- The escape rate 1/(ep·yy) times the change yy·exp(ep) − yy caused by one escape equals b, whatever the positive value of yy. -/
theorem jump_rate_times_jump_size_eq_b (ep yy b : ℝ) (hep : 0 < ep) (hyy : 0 < yy) (eb : b = (exp ep - 1) / ep) :
    (yy * exp ep - yy) / (ep * yy) = b := by
  subst eb
  field_simp

/-- The expression ep·b²·(tau + b·tau²/2) for the variance of yy has the derivative ep·b²·m1 with respect to tau, where m1 = 1 + b·tau. -/
theorem variance_formula_satisfies_rate_equation (ep tau b m1 : ℝ) (hep : 0 < ep) (htau : 0 < tau) (eb : b = (exp ep - 1) / ep)
    (em1 : m1 = 1 + b * tau) :
    deriv (fun tau ↦ ep * ((exp ep - 1) / ep) ^ 2 * (tau + (exp ep - 1) / ep * tau ^ 2 / 2)) tau = ep * b ^ 2 * m1 := by
  subst em1 eb
  have hder : HasDerivAt (fun tau ↦ ep * ((exp ep - 1) / ep) ^ 2 * (tau + (exp ep - 1) / ep * tau ^ 2 / 2)) _ tau :=
    ((hasDerivAt_id' _).fun_add ((((hasDerivAt_id' _).fun_pow 2).const_mul ((exp ep - 1) / ep)).div_const 2)).const_mul (ep * ((exp ep - 1) / ep) ^ 2)
  rw [hder.deriv]
  ring

/-- The two contributions to the coefficient of ep in the mean of ln yy, namely tau/(2(1 + tau)) and −(2·tau + tau²)/(4(1 + tau)²), add up to tau²/(4(1 + tau)²). -/
theorem first_order_terms_of_mean_log_combine (tau : ℝ) (htau : 0 < tau) :
    tau / (2 * (1 + tau)) - (2 * tau + tau ^ 2) / (4 * (1 + tau) ^ 2) = tau ^ 2 / (4 * (1 + tau) ^ 2) := by
  field_simp
  ring

/-- At t = 0, the time derivative of the first-order expression qs·Vs/(2·Cs)·[1 − (t*/(t + t*))²] for the variance of V equals the squared voltage step (qs/Cs)² times the initial escape rate Is·exp(Vi/Vs)/qs. -/
theorem initial_variance_slope_eq_step_squared_times_escape_rate (Cs Vs Is Vi qs : ℝ) (hCs : 0 < Cs) (hVs : 0 < Vs) (hIs : 0 < Is) (hVi : 0 < Vi)
    (hqs : 0 < qs) (hne : 0 + Cs * Vs / (Is * exp (Vi / Vs)) ≠ 0) :
    deriv (fun t ↦ qs * Vs / (2 * Cs) * (1 - (Cs * Vs / (Is * exp (Vi / Vs)) / (t + Cs * Vs / (Is * exp (Vi / Vs)))) ^ 2)) 0 = (qs / Cs) ^ 2 * Is * exp (Vi / Vs) / qs := by
  have hder : HasDerivAt (fun t ↦ qs * Vs / (2 * Cs) * (1 - (Cs * Vs / (Is * exp (Vi / Vs)) / (t + Cs * Vs / (Is * exp (Vi / Vs)))) ^ 2)) _ 0 :=
    ((((hasDerivAt_const _ (Cs * Vs / (Is * exp (Vi / Vs)))).fun_div ((hasDerivAt_id' _).add_const (Cs * Vs / (Is * exp (Vi / Vs)))) (by positivity)).fun_pow 2).const_sub 1).const_mul (qs * Vs / (2 * Cs))
  rw [hder.deriv]
  grind

end SingleElectronDischargeOfAFloating
